import Mathlib

/-!
# Point-cavity entropy and the monomer fraction of a dimerising solute

A solute is infinitely dilute in a classical, homogeneous solvent whose molecules have hard spherical cores of fixed diameter σ and number density ρₛ. The cores fill the volume fraction η = πρₛσ³/6, and making room for a point solute costs the work W₀ = −kT ln(1 − η). In the first theorem, t is the temperature T, Boltzmann's constant k is 1, and al is the solvent's isobaric expansion coefficient, taken as constant. At fixed pressure, then, η = e0·exp(−al·t), where e0 is η extrapolated to t = 0.

The solute also dimerises, with monomer concentration c₁, dimer concentration c₂, standard concentration c° and equilibrium constant K = c₂c°/c₁². In the second theorem, yy is Kcₜ/c°, where cₜ = c₁ + 2c₂ is the total concentration. For the monomer fraction u = c₁/cₜ, the mass balance reads u + 2·yy·u² = 1.
-/

open Real

namespace PointCavityEntropyAndTheMonomer

/-- For η = e0·exp(−al·t), with al, t and e0 positive and η ≠ 1, minus the temperature derivative of the point-cavity work −t·ln(1 − η) equals ln(1 − η) + t·al·η/(1 − η). -/
theorem point_cavity_entropy_at_constant_expansion_coefficient (al t e0 : ℝ) (hal : 0 < al) (ht : 0 < t) (he0 : 0 < e0)
    (hne : 1 - e0 * exp ((-al) * t) ≠ 0) :
    -deriv (fun t ↦ (-t) * log (1 - e0 * exp ((-al) * t))) t = log (1 - e0 * exp ((-al) * t)) + t * al * e0 * exp ((-al) * t) / (1 - e0 * exp ((-al) * t)) := by
  have hder : HasDerivAt (fun t ↦ (-t) * log (1 - e0 * exp ((-al) * t))) _ t :=
    (hasDerivAt_id' _).fun_neg.fun_mul (((((hasDerivAt_id' _).const_mul (-al)).exp.const_mul e0).const_sub 1).log hne)
  rw [hder.deriv]
  ring

/-- For yy > 0, the monomer fraction u = 2/(1 + √(1 + 8·yy)) satisfies the dimerisation mass balance u + 2·yy·u² = 1. -/
theorem monomer_fraction_satisfies_mass_balance (yy : ℝ) (hyy : 0 < yy) :
    2 / (1 + √(1 + 8 * yy)) + 2 * yy * (2 / (1 + √(1 + 8 * yy))) ^ 2 = 1 := by
  grind

end PointCavityEntropyAndTheMonomer
